import Mathlib

/-!
# Catching up in a velocity-modulated droplet train

A nozzle emits N point droplets per period 1/f, at equal intervals, along one axis. A droplet released at time s has speed u + δu·sin x, where u is the mean speed, δu the modulation amplitude and x = 2πfs its phase. No force acts between contacts.

The centre is the point that leaves the nozzle at s = 0 with speed u. For weak modulation, a droplet with 0 < x < π reaches it, to leading order, at time (u/(2πf·δu))·x/sin x. The first two theorems give the derivatives that determine how this time varies with the phase x.

In the third theorem, two neighbouring droplets are released d = 1/(Nf) apart. The later one has velocity offset a and speed u + a; the earlier one has offset b and speed u + b.
-/

open Real

namespace CatchingUpInAVelocityModulated

/-- For a positive phase x, the derivative of sin x / x with respect to x is (x cos x − sin x)/x². -/
theorem deriv_sin_phase_div_phase (x : ℝ) (hx : 0 < x) :
    deriv (fun x ↦ sin x / x) x = (x * cos x - sin x) / x ^ 2 := by
  have hder : HasDerivAt (fun x ↦ sin x / x) _ x :=
    (hasDerivAt_id' _).sin.fun_div (hasDerivAt_id' _) (by positivity)
  rw [hder.deriv]
  ring

/-- For a positive phase x, the numerator x cos x − sin x has derivative −x sin x with respect to x. -/
theorem deriv_phase_mul_cos_sub_sin (x : ℝ) (hx : 0 < x) :
    deriv (fun x ↦ x * cos x - sin x) x = (-x) * sin x := by
  have hder : HasDerivAt (fun x ↦ x * cos x - sin x) _ x :=
    ((hasDerivAt_id' _).fun_mul (hasDerivAt_id' _).cos).fun_sub (hasDerivAt_id' _).sin
  rw [hder.deriv]
  ring

/-- For positive u, a, b and d with a ≠ b, the free-flight positions (u + a)Δt of the later droplet and (u + b)(Δt + d) of the earlier one are equal at Δt = (u + b)d/(a − b), with time counted from the later release. -/
theorem neighbour_free_flight_positions_agree (u a b d : ℝ) (hu : 0 < u) (ha : 0 < a) (hb : 0 < b) (hd : 0 < d) (hne : a - b ≠ 0) :
    (u + a) * ((u + b) * d / (a - b)) = (u + b) * ((u + b) * d / (a - b) + d) := by
  field_simp
  ring

end CatchingUpInAVelocityModulated
